import Mathlib

/-!
# Algebra for the surface response of a cubic half-space

A linearly elastic cubic crystal fills z > 0 below its (001) surface, with x along [110]. A tangential surface force along x varies as cos(kx), k > 0. The displacements along x and z are sums of terms U exp(−ksz) cos(kx) and V exp(−ksz) sin(kx), where s is the decay rate with depth divided by k. The stiffnesses are A = (C11 + C12)/2 + C44, D = C11, H = C12 and G = C44.

Balance of forces requires P(s) = GDs⁴ − (AD − H² − 2HG)s² + AG = 0, with two distinct roots s₁, s₂ of positive real part. At the surface, a term's normal stress is proportional to nU and its shear stress to mU/s, where n = DGs² − (AD − H² − HG) and m = Hs² + A; m₁ and m₂ belong to s₁ and s₂.
-/

open Real

namespace AlgebraForTheSurfaceResponseOf

/-- For any positive s, the normal-stress factor n plus Gm/s², with m the shear-stress factor, equals the force-balance polynomial P(s) divided by s². -/
theorem normal_factor_add_shear_term_eq_characteristic_div_sq (s A D H G : ℝ) (hs : 0 < s) (hA : 0 < A) (hD : 0 < D) (hH : 0 < H) (hG : 0 < G) :
    D * G * s ^ 2 - (A * D - H ^ 2 - H * G) + G * (H * s ^ 2 + A) / s ^ 2 = (G * D * s ^ 4 - (A * D - H ^ 2 - 2 * H * G) * s ^ 2 + A * G) / s ^ 2 := by
  field_simp
  ring

/-- The expanded product m₁m₂, with A/D in place of s₁²s₂² and (AD − H² − 2HG)/(GD) in place of s₁² + s₂², equals A(AD − H²)(H + G)/(GD). -/
theorem shear_factor_product_closed_form (A D H G : ℝ) (hA : 0 < A) (hD : 0 < D) (hH : 0 < H) (hG : 0 < G) :
    H ^ 2 * A / D + H * A * (A * D - H ^ 2 - 2 * H * G) / (G * D) + A ^ 2 = A * (A * D - H ^ 2) * (H + G) / (G * D) := by
  field_simp
  ring

end AlgebraForTheSurfaceResponseOf
